import Mathlib

/-!
# Threshold shift and random telegraph noise in an ageing transistor: generating functions and trap occupation

A stressed transistor's threshold shift is the sum of a Poisson number of independent, exponentially distributed steps with mean hs. The mean shift is ms, so ms/hs is the mean number of steps. With th the generating-function variable, the shift's cumulant generating function is taken as CS = (ms/hs)·(1/(1−th·hs)−1), for th < 1/hs.

Readout noise comes from telegraph traps with capture rate 1/tcs and emission rate 1/tes. A trap's occupation probability is ps at time 0 and Psol at time ts; its stationary value is tes/(tcs+tes). Trap amplitudes are exponentially distributed with mean aa. Between two readings, a stationary trap fills with probability us and empties with the same probability, contributing plus or minus its amplitude to their difference, and otherwise zero. This contribution's moment generating function is taken as 1−2·us+us/(1−th·aa)+us/(1+th·aa), for |th| < 1/aa.
-/

open Real

namespace ThresholdShiftAndRandomTelegraphNoise

/-- The cumulant generating function of the threshold shift, CS = (ms/hs)·(1/(1 − th·hs) − 1), equals ms·th/(1 − th·hs) when th·hs ≠ 1. -/
theorem shift_cumulant_generating_function_closed_form (hs ms th CS : ℝ) (hhs : 0 < hs) (hms : 0 < ms) (hne : 1 - th * hs ≠ 0)
    (eCS : CS = ms / hs * (1 / (1 - th * hs) - 1)) :
    CS = ms * th / (1 - th * hs) := by
  subst eCS
  grind

/-- The first cumulant of the threshold shift, the derivative of (ms/hs)·(1/(1 − th·hs) − 1) with respect to th at th = 0, equals the mean shift ms. -/
theorem shift_first_cumulant_eq_mean_shift (hs ms : ℝ) (hhs : 0 < hs) (hms : 0 < ms) (hne : 1 - 0 * hs ≠ 0) :
    deriv (fun th ↦ ms / hs * (1 / (1 - th * hs) - 1)) 0 = ms := by
  have hder : HasDerivAt (fun th ↦ ms / hs * (1 / (1 - th * hs) - 1)) _ 0 :=
    (((hasDerivAt_const _ 1).fun_div (((hasDerivAt_id' _).mul_const hs).const_sub 1) (by positivity)).sub_const 1).const_mul (ms / hs)
  rw [hder.deriv]
  field_simp
  ring

/-- The occupation probability Psol, which relaxes exponentially from ps to tes/(tcs + tes) at the rate 1/tcs + 1/tes, satisfies the capture and emission rate equation dPsol/dts = (1 − Psol)/tcs − Psol/tes for ts > 0. -/
theorem trap_occupation_relaxation_solves_rate_equation (ts tcs tes ps Psol : ℝ) (hts : 0 < ts) (htcs : 0 < tcs) (htes : 0 < tes) (hps : 0 < ps)
    (ePsol : Psol = tes / (tcs + tes) + (ps - tes / (tcs + tes)) * exp ((-ts) * (1 / tcs + 1 / tes))) :
    deriv (fun ts ↦ tes / (tcs + tes) + (ps - tes / (tcs + tes)) * exp ((-ts) * (1 / tcs + 1 / tes))) ts = (1 - Psol) / tcs - Psol / tes := by
  subst ePsol
  have hder : HasDerivAt (fun ts ↦ tes / (tcs + tes) + (ps - tes / (tcs + tes)) * exp ((-ts) * (1 / tcs + 1 / tes))) _ ts :=
    (((hasDerivAt_id' _).fun_neg.mul_const (1 / tcs + 1 / tes)).exp.const_mul (ps - tes / (tcs + tes))).const_add (tes / (tcs + tes))
  rw [hder.deriv]
  field_simp
  ring

/-- The moment generating function of one trap's contribution to the difference of two readings, 1 − 2·us + us/(1 − th·aa) + us/(1 + th·aa), equals 1 + 2·us·th²·aa²/(1 − th²·aa²) when the denominators are nonzero. -/
theorem single_trap_moment_generating_function_closed_form (aa th us : ℝ) (haa : 0 < aa) (hus : 0 < us) (hne : 1 - th * aa ≠ 0)
    (hne1 : 1 + th * aa ≠ 0) (hne2 : 1 - th ^ 2 * aa ^ 2 ≠ 0) :
    1 - 2 * us + us / (1 - th * aa) + us / (1 + th * aa) = 1 + 2 * us * th ^ 2 * aa ^ 2 / (1 - th ^ 2 * aa ^ 2) := by
  field_simp
  ring

end ThresholdShiftAndRandomTelegraphNoise
